import Mathlib

/-!
# Superconducting pairing against a repulsion: pair amplitude, pseudopotential flow and level energy

At zero temperature, electrons pair through an attraction in a narrow energy window, against a repulsion across a band of half-width E_F with constant density of states. A level comprises the states (k↑, −k↓); xr is its one-electron energy measured from the chemical potential, s > 0 is its pair field (gap parameter), and E = √(xr² + s²).

The following are premises. The level's mean-field ground state is proportional to (xr + E, s) in the basis (empty, doubly occupied). In the lowest-energy BCS state, a level inside the window has occupation 1 − cos θ and interaction energy −s·sin θ, with cos θ = xr/E and sin θ = s/E.

The dimensionless repulsion m is the full band's repulsion times the density of states per spin, and ell = ln(E_F/W), where W is the half-width after removing high-energy levels.
-/

open Real

namespace SuperconductingPairingAgainstARepulsionPair

/-- The pair amplitude of a level, the product of the two normalised components of the vector (xr + E, s), equals s/(2E), where E = √(xr² + s²). -/
theorem pair_amplitude_eq_gap_div_twice_energy (s xr : ℝ) (hs : 0 < s) (hne : (xr + √(xr ^ 2 + s ^ 2)) ^ 2 + s ^ 2 ≠ 0)
    (hne1 : 2 * √(xr ^ 2 + s ^ 2) ≠ 0) :
    (xr + √(xr ^ 2 + s ^ 2)) * s / ((xr + √(xr ^ 2 + s ^ 2)) ^ 2 + s ^ 2) = s / (2 * √(xr ^ 2 + s ^ 2)) := by
  grind

/-- For m > 0 and ell > 0, the derivative of the reduced repulsion m/(1 + m·ell) with respect to ell equals minus the square of that reduced repulsion. -/
theorem pseudopotential_satisfies_flow_equation (m ell : ℝ) (hm : 0 < m) (hell : 0 < ell) :
    deriv (fun ell ↦ m / (1 + m * ell)) ell = -(m / (1 + m * ell)) ^ 2 := by
  have hder : HasDerivAt (fun ell ↦ m / (1 + m * ell)) _ ell :=
    (hasDerivAt_const _ m).fun_div (((hasDerivAt_id' _).const_mul m).const_add 1) (by positivity)
  rw [hder.deriv]
  field_simp
  ring

/-- With cos θ = xr/E and sin θ = s/E, the energy contribution xr·(1 − cos θ) − s·sin θ of a paired level equals xr − E, where E = √(xr² + s²). -/
theorem paired_level_energy_contribution (s xr : ℝ) (hs : 0 < s) (hne : √(xr ^ 2 + s ^ 2) ≠ 0) :
    xr * (1 - xr / √(xr ^ 2 + s ^ 2)) - s * s / √(xr ^ 2 + s ^ 2) = xr - √(xr ^ 2 + s ^ 2) := by
  grind

end SuperconductingPairingAgainstARepulsionPair
